import Mathlib

/-!
# Seam branches of a conical intersection with and without a symmetry-breaking perturbation

Two electronic states, such as ²A₁ and ²B₂ of AlH₂, have a real diabatic matrix with diagonal entries ±D and coupling H₁₂. Their gap 2√(D²+H₁₂²) vanishes on the seam D=H₁₂=0. The coordinates x, w, z are orthonormal lengths: x and w preserve C₂ᵥ symmetry, while the antisymmetric stretch z breaks it. D is proportional to x.

The perturbed coupling is H₁₂ = b·z·w+es+p·w, where es+p·w is a static symmetry-breaking perturbation. P is the point x=w=0, z=−p/b, a candidate for a crossing of seam branches. With ζ=z+p/b and kap=es/b, the perturbed seam is the hyperbola x=0, ζ·w=−kap. The values w=u and w=−v each label a point on one of its two curves.

With symmetry intact, H₁₂ is odd in z. The example used is the odd coupling H₁₂ = z·f, with f = b·w+x·w+x·z²+z².

The numbers b, p, es, kap, u, v are positive.
-/

open Real

namespace SeamBranchesOfAConicalIntersection

/-- At z = 0, the derivative of the odd coupling z·f with respect to z equals b·w + x·w, the value of f there. -/
theorem odd_coupling_z_derivative_equals_f_at_z_zero (x w b : ℝ) (hb : 0 < b) :
    deriv (fun z ↦ z * (b * w + x * w + x * z ^ 2 + z ^ 2)) 0 = b * w + x * w := by
  have hder : HasDerivAt (fun z ↦ z * (b * w + x * w + x * z ^ 2 + z ^ 2)) _ 0 :=
    (hasDerivAt_id' _).fun_mul (((((hasDerivAt_id' _).fun_pow 2).const_mul x).const_add (b * w + x * w)).fun_add ((hasDerivAt_id' _).fun_pow 2))
  rw [hder.deriv]
  ring

/-- At z = 0, the derivative of the odd coupling with respect to w is zero for all x and w. -/
theorem odd_coupling_w_derivative_vanishes_at_z_zero (x w b : ℝ) (hb : 0 < b) :
    deriv (fun w ↦ 0 * (b * w + x * w + x * 0 ^ 2 + 0 ^ 2)) w = 0 := by
  have hder : HasDerivAt (fun w ↦ 0 * (b * w + x * w + x * 0 ^ 2 + 0 ^ 2)) _ w :=
    (((((hasDerivAt_id' _).const_mul b).fun_add ((hasDerivAt_id' _).const_mul x)).add_const (x * 0 ^ 2)).add_const (0 ^ 2)).const_mul 0
  rw [hder.deriv]
  ring

/-- At z = 0, the derivative of the odd coupling with respect to x is zero for all x and w. -/
theorem odd_coupling_x_derivative_vanishes_at_z_zero (x w b : ℝ) (hb : 0 < b) :
    deriv (fun x ↦ 0 * (b * w + x * w + x * 0 ^ 2 + 0 ^ 2)) x = 0 := by
  have hder : HasDerivAt (fun x ↦ 0 * (b * w + x * w + x * 0 ^ 2 + 0 ^ 2)) _ x :=
    (((((hasDerivAt_id' _).mul_const w).const_add (b * w)).fun_add ((hasDerivAt_id' _).mul_const (0 ^ 2))).add_const (0 ^ 2)).const_mul 0
  rw [hder.deriv]
  ring

/-- At z = w = 0, the derivative of the odd coupling with respect to z is zero for every x. -/
theorem odd_coupling_z_derivative_vanishes_at_z_and_w_zero (x b : ℝ) (hb : 0 < b) :
    deriv (fun z ↦ z * (b * 0 + x * 0 + x * z ^ 2 + z ^ 2)) 0 = 0 := by
  have hder : HasDerivAt (fun z ↦ z * (b * 0 + x * 0 + x * z ^ 2 + z ^ 2)) _ 0 :=
    (hasDerivAt_id' _).fun_mul (((((hasDerivAt_id' _).fun_pow 2).const_mul x).const_add (b * 0 + x * 0)).fun_add ((hasDerivAt_id' _).fun_pow 2))
  rw [hder.deriv]
  ring

/-- For every u > 0, the perturbed coupling is zero at w = u, z = −p/b − es/(b·u), a point of the hyperbola ζ·w = −es/b. -/
theorem perturbed_coupling_vanishes_on_hyperbola_curve (b p es u : ℝ) (hb : 0 < b) (hp : 0 < p) (hes : 0 < es) (hu : 0 < u) :
    b * ((-p) / b - es / (b * u)) * u + es + p * u = 0 := by
  field_simp
  ring

/-- The squared distance between the points (ζ, w) = (−kap/u, u) and (kap/v, −v), one on each seam curve, minus 8·kap equals the sum of the two nonnegative terms (u + v)²·(1 − kap/(u·v))² and 2·kap·(u − v)²/(u·v). -/
theorem squared_distance_between_seam_curves_minus_eight_kap (u v kap : ℝ) (hu : 0 < u) (hv : 0 < v) (hkap : 0 < kap) :
    (u + v) ^ 2 + (kap / u + kap / v) ^ 2 - 8 * kap = (u + v) ^ 2 * (1 - kap / (u * v)) ^ 2 + 2 * kap * (u - v) ^ 2 / (u * v) := by
  field_simp
  ring

end SeamBranchesOfAConicalIntersection
